import Mathlib

/-!
# Wegner's flow equation: closed-form solutions for three weakly coupled levels and for two levels

Wegner's flow dH/dl = [[H_d, H], H] evolves a Hermitian matrix H with diagonal part H_d. The flow parameter l is called t or s below. The theorems check closed-form expressions against differential equations taken from this flow.

Three weakly coupled levels have initial diagonal elements e₁ > e₂ > e₃, with p = e₁−e₂ and q = e₂−e₃. The initial couplings are w = H₁₂(0), wp = H₂₃(0) and H₁₃(0) = 0; h13 is H₁₃(t) to second order in the couplings.

For two levels at any coupling strength, d0 is the initial splitting H₁₁−H₂₂, w0 is the initial coupling H₁₂, and Oms = √(d0² + 4·w0²) is the difference of the eigenvalues. Ds and vs are the splitting and the coupling at s.

The quantities p, q, w, wp, d0, w0, t and s are real and positive.
-/

open Real

namespace WegnerSFlowEquationClosedForm

/-- The induced coupling h13 = (p−q)·w·wp/(2pq) · (exp(−(p²+q²)t) − exp(−(p+q)²t)) satisfies the second-order flow equation d(h13)/dt = −(p+q)²·h13 + (p−q)·w·wp·exp(−(p²+q²)t). -/
theorem induced_coupling_solves_second_order_flow_equation (p q w wp t h13 : ℝ) (hp : 0 < p) (hq : 0 < q) (hw : 0 < w) (hwp : 0 < wp) (ht : 0 < t)
    (eh13 : h13 = (p - q) * w * wp / (2 * p * q) * (exp ((-(p ^ 2 + q ^ 2)) * t) - exp ((-(p + q) ^ 2) * t))) :
    deriv (fun t ↦ (p - q) * w * wp / (2 * p * q) * (exp ((-(p ^ 2 + q ^ 2)) * t) - exp ((-(p + q) ^ 2) * t))) t = (-(p + q) ^ 2) * h13 + (p - q) * w * wp * exp ((-(p ^ 2 + q ^ 2)) * t) := by
  subst eh13
  have hder : HasDerivAt (fun t ↦ (p - q) * w * wp / (2 * p * q) * (exp ((-(p ^ 2 + q ^ 2)) * t) - exp ((-(p + q) ^ 2) * t))) _ t :=
    (((hasDerivAt_id' _).const_mul (-(p ^ 2 + q ^ 2))).exp.fun_sub ((hasDerivAt_id' _).const_mul (-(p + q) ^ 2)).exp).const_mul ((p - q) * w * wp / (2 * p * q))
  rw [hder.deriv]
  field_simp
  ring

/-- The two-level coupling vs = Oms·w0·exp(−Oms²·s)/√(d0² + 4·w0²·exp(−2·Oms²·s)) satisfies d(vs)/ds = −Ds²·vs. Its decay rate is the square of the current splitting Ds = Oms·d0/√(d0² + 4·w0²·exp(−2·Oms²·s)). -/
theorem two_level_coupling_decays_at_rate_splitting_squared (d0 w0 s Oms Ds vs : ℝ) (hd0 : 0 < d0) (hw0 : 0 < w0) (hs : 0 < s)
    (eOms : Oms = √(d0 ^ 2 + 4 * w0 ^ 2))
    (eDs : Ds = Oms * d0 / √(d0 ^ 2 + 4 * w0 ^ 2 * exp ((-2) * Oms ^ 2 * s)))
    (evs : vs = Oms * w0 * exp ((-Oms ^ 2) * s) / √(d0 ^ 2 + 4 * w0 ^ 2 * exp ((-2) * Oms ^ 2 * s))) :
    deriv (fun s ↦ √(d0 ^ 2 + 4 * w0 ^ 2) * w0 * exp ((-(√(d0 ^ 2 + 4 * w0 ^ 2)) ^ 2) * s) / √(d0 ^ 2 + 4 * w0 ^ 2 * exp ((-2) * (√(d0 ^ 2 + 4 * w0 ^ 2)) ^ 2 * s))) s = (-Ds ^ 2) * vs := by
  subst evs eDs eOms
  have hder : HasDerivAt (fun s ↦ √(d0 ^ 2 + 4 * w0 ^ 2) * w0 * exp ((-(√(d0 ^ 2 + 4 * w0 ^ 2)) ^ 2) * s) / √(d0 ^ 2 + 4 * w0 ^ 2 * exp ((-2) * (√(d0 ^ 2 + 4 * w0 ^ 2)) ^ 2 * s))) _ s :=
    (((hasDerivAt_id' _).const_mul (-(√(d0 ^ 2 + 4 * w0 ^ 2)) ^ 2)).exp.const_mul (√(d0 ^ 2 + 4 * w0 ^ 2) * w0)).fun_div (((((hasDerivAt_id' _).const_mul ((-2) * (√(d0 ^ 2 + 4 * w0 ^ 2)) ^ 2)).exp.const_mul (4 * w0 ^ 2)).const_add (d0 ^ 2)).sqrt (by positivity)) (by positivity)
  rw [hder.deriv]
  field_simp
  rw [Real.sq_sqrt (by positivity)]
  ring

/-- The square of the two-level splitting Ds = Oms·d0/√(d0² + 4·w0²·exp(−2·Oms²·s)) satisfies the logistic equation d(Ds²)/ds = 2·Ds²·(Oms² − Ds²). -/
theorem two_level_squared_splitting_solves_logistic_equation (d0 w0 s Oms Ds : ℝ) (hd0 : 0 < d0) (hw0 : 0 < w0) (hs : 0 < s)
    (eOms : Oms = √(d0 ^ 2 + 4 * w0 ^ 2))
    (eDs : Ds = Oms * d0 / √(d0 ^ 2 + 4 * w0 ^ 2 * exp ((-2) * Oms ^ 2 * s))) :
    deriv (fun s ↦ (√(d0 ^ 2 + 4 * w0 ^ 2) * d0 / √(d0 ^ 2 + 4 * w0 ^ 2 * exp ((-2) * (√(d0 ^ 2 + 4 * w0 ^ 2)) ^ 2 * s))) ^ 2) s = 2 * Ds ^ 2 * (Oms ^ 2 - Ds ^ 2) := by
  subst eDs eOms
  have hder : HasDerivAt (fun s ↦ (√(d0 ^ 2 + 4 * w0 ^ 2) * d0 / √(d0 ^ 2 + 4 * w0 ^ 2 * exp ((-2) * (√(d0 ^ 2 + 4 * w0 ^ 2)) ^ 2 * s))) ^ 2) _ s :=
    ((hasDerivAt_const _ (√(d0 ^ 2 + 4 * w0 ^ 2) * d0)).fun_div (((((hasDerivAt_id' _).const_mul ((-2) * (√(d0 ^ 2 + 4 * w0 ^ 2)) ^ 2)).exp.const_mul (4 * w0 ^ 2)).const_add (d0 ^ 2)).sqrt (by positivity)) (by positivity)).fun_pow 2
  rw [hder.deriv]
  grind

end WegnerSFlowEquationClosedForm
